import Mathlib

/-!
# Two identities for the anharmonic series of a rattling atom in a cage

A guest atom of mass M rattles in a rigid cage with harmonic frequency ω. Its displacements x, y, z are measured in units of √(ħ/Mω). In units of ħω its potential is (x² + y² + z²)/2 + uW, with W = x⁴ + y⁴ + z⁴ + 2v(x²y² + x²z² + y²z²). Here u is the dimensionless quartic coupling and v sets the coupling between directions.

For v = 0 the motion separates, and the ground-state energy per coordinate is taken to obey the dispersion relation E(u) = 1/2 + (1/π)∫₀^∞ [ρ(g)/g]·u/(g + u) dg. The integration variable g is the magnitude of a negative quartic coupling, and ρ(g) = Im E(−g + i0). Expanding the kernel u/(g + u) yields the perturbation series and its truncation error. For v > 0, rewriting W serves to find the tunnelling path at negative coupling.
-/

open Real

namespace TwoIdentitiesForTheAnharmonicSeries

/-- For positive g and u, the kernel u/(g + u) equals its expansion through third order in the coupling, u/g − (u/g)² + (u/g)³, plus the exact remainder −(u/g)⁴·g/(g + u). -/
theorem dispersion_kernel_third_order_expansion_with_remainder (g u : ℝ) (hg : 0 < g) (hu : 0 < u) :
    u / (g + u) = u / g - (u / g) ^ 2 + (u / g) ^ 3 - (u / g) ^ 4 * g / (g + u) := by
  field_simp
  ring

/-- For positive v and positive displacements x, y, z, the quartic form W equals the fourth power of the distance from the cage centre, (x² + y² + z²)², minus 2(1 − v)(x²y² + x²z² + y²z²). -/
theorem quartic_form_eq_radius_pow_four_sub_cross_terms (v x y z : ℝ) (hv : 0 < v) (hx : 0 < x) (hy : 0 < y) (hz : 0 < z) :
    x ^ 4 + y ^ 4 + z ^ 4 + 2 * v * (x ^ 2 * y ^ 2 + x ^ 2 * z ^ 2 + y ^ 2 * z ^ 2) = (x ^ 2 + y ^ 2 + z ^ 2) ^ 2 - 2 * (1 - v) * (x ^ 2 * y ^ 2 + x ^ 2 * z ^ 2 + y ^ 2 * z ^ 2) := by
  ring

end TwoIdentitiesForTheAnharmonicSeries
